import Mathlib

/-!
# Overdamped rate over a cusp: curvature correction and Fe²⁺/Fe³⁺ exchange

A coordinate undergoes overdamped diffusion, with constant diffusion coefficient, over a high cusp of height E_b in a potential U. The rate constant is inversely proportional to the barrier integral I = ∫exp(U/th)dx between the minima, where th = k_BT. At the cusp, Fa and Fb are the slope magnitudes of the reactant and product flanks, and ka and kb their one-sided second derivatives U″.

Two expansions are taken as given. To first order, I = th·exp(E_b/th)·[(1+εa)/Fa + (1+εb)/Fb], with εa = th·ka/Fa² and εb = th·kb/Fb²; straight flanks have εa = εb = 0. For two equal parabolas with relaxation time τ and b = E_b/th, the rate constant times τ is √(b/(4π))·exp(−b)·(1−1/(2b)−1/(2b²)) to second order.

In a model of solvent-controlled Fe²⁺/Fe³⁺ exchange, the coordinate is the energy gap X between the electron's two placements, la is the reorganisation energy, and E_b = la/4.
-/

open Real

namespace OverdampedRateOverACuspCurvature

/-- For flanks of positive curvature, the first-order expression for the barrier integral divided by its straight-flank value equals 1 + (Fb·εa + Fa·εb)/(Fa + Fb). Each flank's correction is thus weighted by the slope magnitude of the other flank. -/
theorem first_order_barrier_integral_ratio_eq_one_add_weighted_mean (th Fa Fb ka kb : ℝ) (hth : 0 < th) (hFa : 0 < Fa) (hFb : 0 < Fb) (hka : 0 < ka)
    (hkb : 0 < kb) :
    ((1 + th * ka / Fa ^ 2) / Fa + (1 + th * kb / Fb ^ 2) / Fb) / (1 / Fa + 1 / Fb) = 1 + (Fb * th * ka / Fa ^ 2 + Fa * th * kb / Fb ^ 2) / (Fa + Fb) := by
  field_simp
  ring

/-- The reactant free-energy parabola (X + la)²/(4·la) minus the product parabola (X − la)²/(4·la) equals the energy gap X. -/
theorem reactant_minus_product_free_energy_eq_gap (la X : ℝ) (hla : 0 < la) :
    (X + la) ^ 2 / (4 * la) - (X - la) ^ 2 / (4 * la) = X := by
  field_simp
  ring

/-- With b = la/(4·th), the second-order expression for the rate constant times τ for two equal parabolas equals √(la/(16π·th))·exp(−la/(4·th))·[1 − 2·th/la − 8·(th/la)²]. -/
theorem second_order_rate_in_terms_of_reorganisation_energy (th la : ℝ) (hth : 0 < th) (hla : 0 < la) :
    √(la / (4 * th) / (4 * π)) * exp (-(la / (4 * th))) * (1 - 1 / (2 * (la / (4 * th))) - 1 / (2 * (la / (4 * th)) ^ 2)) = √(la / (16 * π * th)) * exp ((-la) / (4 * th)) * (1 - 2 * th / la - 8 * (th / la) ^ 2) := by
  field_simp
  ring

end OverdampedRateOverACuspCurvature
